import Mathlib

/-!
# Channel current of a transistor whose gate follows the drain–source midpoint

An n-channel field-effect transistor operates in its triode region, with both channel ends in inversion. Its drain, source and gate voltages, referred to ground, are vd, vs and vg. The channel current from drain to source is taken to obey the square law I = b·[(vg − vs − vt)·(vd − vs) − (vd − vs)²/2], where vt is the constant threshold voltage and b is the constant transistor coefficient, in amperes per volt squared. The midpoint voltage is (vd + vs)/2. Where the gate follows this midpoint, vc is the constant offset of the gate voltage from it, so that vg = (vd + vs)/2 + vc.
-/

open Real

namespace ChannelCurrentOfATransistorWhose

/-- The square-law channel current equals b times the drain-source voltage times the amount by which the gate voltage, measured from the drain-source midpoint, exceeds the threshold voltage. -/
theorem square_law_current_eq_midpoint_form (vd vs vt b vg : ℝ) (hvd : 0 < vd) (hvs : 0 < vs) (hvt : 0 < vt) (hb : 0 < b)
    (hvg : 0 < vg) :
    b * ((vg - vs - vt) * (vd - vs) - (vd - vs) ^ 2 / 2) = b * (vg - (vd + vs) / 2 - vt) * (vd - vs) := by
  ring

/-- When the gate voltage is the drain-source midpoint plus the offset vc, the square-law channel current equals b·(vc − vt) times the drain-source voltage. -/
theorem square_law_current_of_gate_at_midpoint_plus_offset (vd vs vc vt b : ℝ) (hvd : 0 < vd) (hvs : 0 < vs) (hvc : 0 < vc) (hvt : 0 < vt)
    (hb : 0 < b) :
    b * (((vd + vs) / 2 + vc - vs - vt) * (vd - vs) - (vd - vs) ^ 2 / 2) = b * (vc - vt) * (vd - vs) := by
  ring

end ChannelCurrentOfATransistorWhose
